import Mathlib

/-!
# Position resolution of binary pixels with one- and two-pixel clusters

Tracks cross a row of binary pixels of pitch P at normal incidence, uniformly distributed in position. A track inside a strip of full width sw (0 ≤ sw ≤ P) centred on a pixel border fires both adjoining pixels; any other fires one. The reported position is the mean of the fired pixels' centres. The residual, reported minus true position, has mean square σ² = (sw³ + (P − sw)³)/(12P). The symbol sv is a second strip width, and f = sw/P is the fraction of two-pixel clusters.

One derivation of σ² sorts tracks by cluster size. Another uses the residual's Fourier series: σ²/P² = [Σ 1/n² + Σ cos(2πnf)/n²]/(4π²), where the sums over n ≥ 1 equal π²/6 and π²(f² − f + 1/6). The theorems verify algebraic steps, taking these sums and each cluster size's probability and mean square residual as given.
-/

open Real

namespace PositionResolutionOfBinaryPixelsWith

/-- The mean square residuals (P − sw)²/12 of one-pixel clusters and sw²/12 of two-pixel clusters, weighted by their probabilities (P − sw)/P and sw/P, add up to (sw³ + (P − sw)³)/(12P). -/
theorem cluster_weighted_mean_square_residual (P sw : ℝ) (hP : 0 < P) (hsw : 0 < sw) :
    (P - sw) / P * (P - sw) ^ 2 / 12 + sw / P * sw ^ 2 / 12 = (sw ^ 3 + (P - sw) ^ 3) / (12 * P) := by
  ring

/-- The cubes of the lengths sw and P − sw of the two-pixel and one-pixel intervals add up to P(P² − 3P·sw + 3sw²). -/
theorem sum_of_cubed_interval_lengths (P sw : ℝ) (hP : 0 < P) (hsw : 0 < sw) :
    sw ^ 3 + (P - sw) ^ 3 = P * (P ^ 2 - 3 * P * sw + 3 * sw ^ 2) := by
  ring

/-- The expression for σ² equals P²/48 plus a quarter of the squared deviation of the strip width from half the pitch. -/
theorem mean_square_residual_completed_square (P sw : ℝ) (hP : 0 < P) (hsw : 0 < sw) :
    (sw ^ 3 + (P - sw) ^ 3) / (12 * P) = P ^ 2 / 48 + (sw - P / 2) ^ 2 / 4 := by
  field_simp
  ring

/-- At strip width zero, where every track fires one pixel, the expression for σ² equals P²/12. -/
theorem mean_square_residual_without_sharing (P : ℝ) (hP : 0 < P) :
    (0 ^ 3 + (P - 0) ^ 3) / (12 * P) = P ^ 2 / 12 := by
  field_simp
  ring

/-- At a strip width of half the pitch, the expression for σ² equals P²/48. -/
theorem mean_square_residual_at_half_pitch_strip (P : ℝ) (hP : 0 < P) :
    ((P / 2) ^ 3 + (P - P / 2) ^ 3) / (12 * P) = P ^ 2 / 48 := by
  field_simp
  ring

/-- At a strip width equal to the pitch, where every track fires two pixels, the expression for σ² equals P²/12. -/
theorem mean_square_residual_with_full_sharing (P : ℝ) (hP : 0 < P) :
    (P ^ 3 + (P - P) ^ 3) / (12 * P) = P ^ 2 / 12 := by
  field_simp
  ring

/-- The values π²/6 and π²(f² − f + 1/6) of the two harmonic sums, added and divided by 4π², give (f³ + (1 − f)³)/12, the expression for σ²/P². -/
theorem harmonic_sum_values_give_cubic_form (f : ℝ) (hf : 0 < f) :
    (π ^ 2 / 6 + π ^ 2 * (f ^ 2 - f + 1 / 6)) / (4 * π ^ 2) = (f ^ 3 + (1 - f) ^ 3) / 12 := by
  field_simp
  ring

/-- The two forms (1/3 − f + f²)/4 and (f³ + (1 − f)³)/12 of σ²/P² in terms of the two-pixel fraction f are equal. -/
theorem quadratic_and_cubic_forms_in_two_pixel_fraction_agree (f : ℝ) (hf : 0 < f) :
    (1 / 3 - f + f ^ 2) / 4 = (f ^ 3 + (1 - f) ^ 3) / 12 := by
  ring

/-- The average of the expression for σ² over two equally likely strip widths sw and sv equals P²/48, plus a quarter of the squared deviation of their mean from P/2, plus a quarter of their variance ((sw − sv)/2)². -/
theorem mean_square_residual_for_two_equally_likely_widths (P sw sv : ℝ) (hP : 0 < P) (hsw : 0 < sw) (hsv : 0 < sv) :
    ((sw ^ 3 + (P - sw) ^ 3) / (12 * P) + (sv ^ 3 + (P - sv) ^ 3) / (12 * P)) / 2 = P ^ 2 / 48 + ((sw + sv) / 2 - P / 2) ^ 2 / 4 + ((sw - sv) / 2) ^ 2 / 4 := by
  field_simp
  ring

end PositionResolutionOfBinaryPixelsWith
